import Mathlib

/-!
# Pressure gradient and gap extremes in an oscillating squeeze film

A flat, rigid, circular tool face moves perpendicular to a flat, rigid, impermeable surface and stays parallel to it. The gap between them is filled with a Newtonian liquid of constant density and viscosity. The film is thin, fluid inertia is neglected, there is no slip on either wall, and the gauge pressure is zero at the rim.

Rs is the radius of the tool face, r the radial coordinate, h the gap height at a given instant, v = dh/dt its rate of change (negative during closing), and m the viscosity. slope is the radial pressure gradient ∂p/∂r at that instant.

The gap varies sinusoidally in time about its mean. q is the amplitude of this variation divided by the mean gap, with 0 < q < 1, so the smallest and largest gaps are 1 − q and 1 + q times the mean gap.
-/

open Real

namespace PressureGradientAndGapExtremesIn

/-- The film pressure −3·m·v·(Rs² − r²)/h³ has the derivative 6·m·r·v/h³ with respect to the radial coordinate r. -/
theorem radial_derivative_of_film_pressure (r h m Rs v slope : ℝ) (hr : 0 < r) (hh : 0 < h) (hm : 0 < m) (hRs : 0 < Rs)
    (eslope : slope = 6 * m * r * v / h ^ 3) :
    deriv (fun r ↦ (-3) * m * v * (Rs ^ 2 - r ^ 2) / h ^ 3) r = slope := by
  subst eslope
  have hder : HasDerivAt (fun r ↦ (-3) * m * v * (Rs ^ 2 - r ^ 2) / h ^ 3) _ r :=
    ((((hasDerivAt_id' _).fun_pow 2).const_sub (Rs ^ 2)).const_mul ((-3) * m * v)).div_const (h ^ 3)
  rw [hder.deriv]
  ring

/-- With gaps measured in units of the mean gap, the inverse square of the smallest gap minus that of the largest gap equals 4q/(1 − q²)². -/
theorem inverse_square_difference_of_extreme_gaps (q : ℝ) (hq : 0 < q) (hne : (1 - q) ^ 2 ≠ 0) (hne1 : (1 - q ^ 2) ^ 2 ≠ 0) :
    1 / (1 - q) ^ 2 - 1 / (1 + q) ^ 2 = 4 * q / (1 - q ^ 2) ^ 2 := by
  grind

end PressureGradientAndGapExtremesIn
